import Mathlib

/-!
# A spring-suspended capacitor plate at fixed voltage

A rigid plate hangs on a linear spring and faces a fixed parallel electrode. An ideal source holds the voltage between them constant. The field in the gap is uniform, fringing is neglected, and only the spring force and the electrostatic force act on the plate.

X is the displacement of the plate toward the electrode, G the gap at zero voltage, K the spring stiffness and U the voltage. B is the product ε₀A of the gap's permittivity and the electrode area. The displacement at equilibrium, as a fraction of G, is 1/3 − d, so d is the distance from one third of the gap, divided by G. It is positive on the stable side.
-/

open Real

namespace ASpringSuspendedCapacitorPlateAt

/-- The negative derivative, with respect to displacement, of the potential K·X²/2 − B·U²/(2(G − X)) is the electrostatic attraction minus the spring's restoring force. -/
theorem force_eq_neg_deriv_potential (X G K B U : ℝ) (hX : 0 < X) (hG : 0 < G) (hK : 0 < K) (hB : 0 < B) (hU : 0 < U)
    (hne : 2 * (G - X) ≠ 0) (hne1 : 2 * (G - X) ^ 2 ≠ 0) :
    -deriv (fun X ↦ K * X ^ 2 / 2 - B * U ^ 2 / (2 * (G - X))) X = B * U ^ 2 / (2 * (G - X) ^ 2) - K * X := by
  have hder : HasDerivAt (fun X ↦ K * X ^ 2 / 2 - B * U ^ 2 / (2 * (G - X))) _ X :=
    ((((hasDerivAt_id' _).fun_pow 2).const_mul K).div_const 2).fun_sub ((hasDerivAt_const _ (B * U ^ 2)).fun_div (((hasDerivAt_id' _).const_sub G).const_mul 2) hne)
  rw [hder.deriv]
  field_simp
  ring

/-- The scaled displacement 1/3 − d times the square of the scaled remaining gap 2/3 + d equals 4/27 − d² − d³, with no term linear in d. -/
theorem scaled_balance_expanded_about_one_third (d : ℝ) (hd : 0 < d) :
    (1 / 3 - d) * (2 / 3 + d) ^ 2 = 4 / 27 - d ^ 2 - d ^ 3 := by
  ring

end ASpringSuspendedCapacitorPlateAt
